import Mathlib

/-!
# Dopant diffusion in silicon by interstitials and vacancies

A dilute dopant in silicon diffuses only with the help of self-interstitials and vacancies. Each mechanism contributes in proportion to the concentration of its defect, and both concentrations are uniform in space. Recombination is in local equilibrium, so the product of the two concentrations keeps its equilibrium value.

The number f, between 0 and 1, is the interstitial-assisted fraction of the equilibrium diffusivity D*. The number u is the interstitial concentration divided by its equilibrium value, and x = ln u. The diffusivity D then satisfies D/D* = f u + (1 − f)/u, or, in terms of x, D/D* = f exp(x) + (1 − f) exp(−x).
-/

open Real

namespace DopantDiffusionInSiliconByInterstitials

/-- The relative change of the diffusivity from its equilibrium value, D/D* − 1, equals (u − 1)(f u − (1 − f))/u. -/
theorem relative_diffusivity_change_factored (u f : ℝ) (hu : 0 < u) (hf : 0 < f) :
    f * u + (1 - f) / u - 1 = (u - 1) * (f * u - (1 - f)) / u := by
  field_simp
  ring

/-- For an interstitial supersaturation, x > 0, the diffusivity ratio D/D* equals cosh x − (1 − 2f) sinh x. -/
theorem diffusivity_ratio_eq_cosh_sub_sinh (x f : ℝ) (hx : 0 < x) (hf : 0 < f) :
    f * exp x + (1 - f) * exp (-x) = cosh x - (1 - 2 * f) * sinh x := by
  simp only [Real.sinh_eq, Real.cosh_eq, Real.tanh_eq_sinh_div_cosh]
  field_simp
  ring

/-- The derivative of the diffusivity ratio D/D* with respect to x, taken at the equilibrium point x = 0, is −(1 − 2f). -/
theorem deriv_diffusivity_ratio_at_equilibrium (f : ℝ) (hf : 0 < f) :
    deriv (fun x ↦ f * exp x + (1 - f) * exp (-x)) 0 = -(1 - 2 * f) := by
  have hder : HasDerivAt (fun x ↦ f * exp x + (1 - f) * exp (-x)) _ 0 :=
    ((hasDerivAt_id' _).exp.const_mul f).fun_add ((hasDerivAt_id' _).fun_neg.exp.const_mul (1 - f))
  rw [hder.deriv]
  simp
  ring

end DopantDiffusionInSiliconByInterstitials
